import Mathlib

/-!
# Quantisation noise of a second-order electromechanical sigma-delta loop

A proof mass on a linear spring with viscous damping is the mechanical filter in the sigma-delta loop of an accelerometer. Its resonance has the angular frequency w0 and the quality factor Q. D2 is the squared modulus of the ratio of net acceleration (inertial minus feedback) to displacement at the angular frequency w.

The quantisation error is taken as white, the loop gain as high and the compensator as flat in the signal band, which runs from zero to a band edge. The noise power at the output is then proportional to the integral of D2 over w across the band. P is this integral divided by w0⁵, and x is the band edge divided by w0. Ph is the same quantity as P for a band of half the width, with w0 unchanged. The coefficient b stands for 2 − 1/Q² and is taken as positive.
-/

open Real

namespace QuantisationNoiseOfASecondOrder

/-- The squared modulus of the ratio of net acceleration to displacement is a square that contains the frequency, plus a term that does not depend on the frequency. -/
theorem filter_sq_modulus_eq_completed_square (w w0 Q D2 : ℝ) (hw : 0 < w) (hw0 : 0 < w0) (hQ : 0 < Q)
    (eD2 : D2 = w0 ^ 4 - (2 - 1 / Q ^ 2) * w0 ^ 2 * w ^ 2 + w ^ 4) :
    D2 = (w ^ 2 - (2 - 1 / Q ^ 2) * w0 ^ 2 / 2) ^ 2 + w0 ^ 4 * (1 / Q ^ 2 - 1 / (4 * Q ^ 4)) := by
  subst eD2
  ring

/-- The scaled noise integral of the full band minus twice that of the halved band equals x³(3x² − 4b)/16. -/
theorem full_band_noise_sub_two_mul_half_band_noise (x b P Ph : ℝ) (hx : 0 < x) (hb : 0 < b) (eP : P = x - b * x ^ 3 / 3 + x ^ 5 / 5)
    (ePh : Ph = x / 2 - b * (x / 2) ^ 3 / 3 + (x / 2) ^ 5 / 5) :
    P - 2 * Ph = x ^ 3 * (3 * x ^ 2 - 4 * b) / 16 := by
  subst ePh eP
  ring

/-- The scaled noise integral of the full band minus 32 times that of the halved band equals x(bx² − 15). -/
theorem full_band_noise_sub_thirty_two_mul_half_band_noise (x b P Ph : ℝ) (hx : 0 < x) (hb : 0 < b) (eP : P = x - b * x ^ 3 / 3 + x ^ 5 / 5)
    (ePh : Ph = x / 2 - b * (x / 2) ^ 3 / 3 + (x / 2) ^ 5 / 5) :
    P - 32 * Ph = x * (b * x ^ 2 - 15) := by
  subst ePh eP
  ring

/-- When the squared resonance frequency is b/6 times the squared band edge, the integral of D2 over the band, divided by the fifth power of the band edge, equals 1/5 − b²/36. -/
theorem noise_integral_at_resonance_sq_ratio_b_div_six (b : ℝ) (hb : 0 < b) :
    (b / 6) ^ 2 - b * (b / 6) / 3 + 1 / 5 = 1 / 5 - b ^ 2 / 36 := by
  ring

end QuantisationNoiseOfASecondOrder
